import Mathlib

/-!
# Parabolic potential in a double-gate channel with anisotropic permittivity

A symmetric double-gate transistor has a channel of thickness t between two insulators, each of thickness ti. Transport runs along x, and y is the distance from the channel's midplane along its normal. The channel has relative permittivity ep along x and en along y; the insulators are isotropic with relative permittivity ei. Channel and insulators are free of charge. The potential is measured from the common potential of the gates. At a given x it is approximated by the parabola pc + cc·y² in the channel and by a straight line in y in each insulator. Here pc is the potential at the midplane, taken as positive, and cc is the coefficient of y². Gauss's law, imposed at y = 0, makes the second x-derivative of the midplane potential equal to −2·en·cc/ep.
-/

open Real

namespace ParabolicPotentialInADoubleGate

/-- With −pc/(en·t·ti/ei + t²/4) as the coefficient of y², the parabolic potential satisfies continuity of the normal displacement at the channel surface y = t/2, where the potential in the insulator falls linearly to zero at the gate. -/
theorem parabolic_potential_satisfies_displacement_continuity (t ti en ei pc : ℝ) (ht : 0 < t) (hti : 0 < ti) (hen : 0 < en) (hei : 0 < ei)
    (hpc : 0 < pc) :
    en * deriv (fun y ↦ pc + (-pc) / (en * t * ti / ei + t ^ 2 / 4) * y ^ 2) (t / 2) = (-ei) * (pc + (-pc) / (en * t * ti / ei + t ^ 2 / 4) * (t / 2) ^ 2) / ti := by
  have hder : HasDerivAt (fun y ↦ pc + (-pc) / (en * t * ti / ei + t ^ 2 / 4) * y ^ 2) _ (t / 2) :=
    (((hasDerivAt_id' _).fun_pow 2).const_mul ((-pc) / (en * t * ti / ei + t ^ 2 / 4))).const_add pc
  rw [hder.deriv]
  field_simp
  ring

/-- For cc = −pc/(en·t·ti/ei + t²/4), the expression −2·en·cc/ep for the second x-derivative of the midplane potential equals pc/λ², with λ² = ep·t·ti/(2·ei) + ep·t²/(8·en). -/
theorem midplane_curvature_eq_potential_div_decay_length_sq (t ti ep en ei pc cc : ℝ) (ht : 0 < t) (hti : 0 < ti) (hep : 0 < ep) (hen : 0 < en)
    (hei : 0 < ei) (hpc : 0 < pc) (ecc : cc = (-pc) / (en * t * ti / ei + t ^ 2 / 4)) :
    (-2) * en * cc / ep = pc / (ep * t * ti / (2 * ei) + ep * t ^ 2 / (8 * en)) := by
  subst ecc
  field_simp
  ring

end ParabolicPotentialInADoubleGate
